import Mathlib

/-!
# Fitting a disc into a mobile layer of hard discs

Inhibitors on a flat surface are modelled as hard discs of radius R that form a uniform fluid in equilibrium. Their area fraction is y. A precursor, modelled as a hard disc of radius sR, arrives at a random point and fits if it overlaps no inhibitor, so s is the ratio of precursor radius to inhibitor radius.

The precursor fits when a circle of radius (1 + s)R around its centre contains no inhibitor centre. For 0 < s < 1, two inhibitor centres inside this circle must both lie at least (1 − s)R from its middle.

Scaled-particle theory takes the work of opening a gap to be quadratic in s. It gives the layer the scaled pressure πR²p/(k_BT) = y/(1 − y)², where p is the two-dimensional pressure, and the probability of fitting P = (1 − y) exp[−2sy/(1 − y) − s²y/(1 − y)²].
-/

open Real

namespace FittingADiscIntoAMobile

/-- The ring between the radii (1 − s)R and (1 + s)R has the area 4s in units of πR². -/
theorem ring_area_for_two_centres (s : ℝ) (hs : 0 < s) :
    (1 + s) ^ 2 - (1 - s) ^ 2 = 4 * s := by
  ring

/-- The derivative of the scaled pressure y/(1 − y)² with respect to the area fraction y is (1 + y)/(1 − y)³. -/
theorem deriv_scaled_pressure_wrt_area_fraction (y : ℝ) (hy : 0 < y) (hne : (1 - y) ^ 2 ≠ 0) (hne1 : (1 - y) ^ 3 ≠ 0) :
    deriv (fun y ↦ y / (1 - y) ^ 2) y = (1 + y) / (1 - y) ^ 3 := by
  have hder : HasDerivAt (fun y ↦ y / (1 - y) ^ 2) _ y :=
    (hasDerivAt_id' _).fun_div (((hasDerivAt_id' _).const_sub 1).fun_pow 2) hne
  rw [hder.deriv]
  grind

/-- At fixed area fraction y, the logarithm of the fitting probability P falls with the size ratio s at the rate 2y/(1 − y) + 2sy/(1 − y)². -/
theorem neg_deriv_log_fitting_probability_wrt_size (s y : ℝ) (hs : 0 < s) (hy : 0 < y) (hne : 1 - y ≠ 0) (hne1 : (1 - y) ^ 2 ≠ 0) :
    -deriv (fun s ↦ log ((1 - y) * exp ((-2) * s * y / (1 - y) - s ^ 2 * y / (1 - y) ^ 2))) s = 2 * y / (1 - y) + 2 * s * y / (1 - y) ^ 2 := by
  have hder : HasDerivAt (fun s ↦ log ((1 - y) * exp ((-2) * s * y / (1 - y) - s ^ 2 * y / (1 - y) ^ 2))) _ s :=
    ((((((hasDerivAt_id' _).const_mul (-2)).mul_const y).div_const (1 - y)).fun_sub ((((hasDerivAt_id' _).fun_pow 2).mul_const y).div_const ((1 - y) ^ 2))).exp.const_mul (1 - y)).log (by positivity)
  rw [hder.deriv]
  field_simp
  ring

end FittingADiscIntoAMobile
